import Mathlib

/-!
# Harmonics of an InGaN/GaN sputter depth profile: eliminating roughness and depth offset

A sputter depth profile of abrupt InGaN wells in GaN (period P, k=2π/P) is modelled as the indium fraction convolved with a Gaussian of standard deviation σ (roughness) and exponential leading and trailing edges of lengths Lg and Ld. The erosion rate is constant and the signal linear. Set a = k·Lg, b = k·Ld, s = k²σ² and p = k·z₀, where z₀ is a well centre's depth.

The signal's nth harmonic varies with depth z as cos(nkz+θₙ) and retains the amplitude fraction Tₙ. The premises, for n = 1, 2, are
Tₙ = exp(−n²s/2)/√((1+n²a²)(1+n²b²)),
θₙ = arctan(na) − arctan(nb) − np.

Here y1, y2 stand for ln T₁, ln T₂, and t1, t2 for θ₁, θ₂. With m(u) = 2ln(1+u²) − ½ln(1+4u²) and h(u) = 2arctan(u) − arctan(2u), the symbols mfa, mfb, hfa, hfb denote m(a), m(b), h(a), h(b).
-/

open Real

namespace HarmonicsOfAnInganGanSputter

/-- The retained amplitude fractions of the first two harmonics satisfy ln T₂ − 4 ln T₁ = m(a) + m(b), which does not contain the roughness parameter s. -/
theorem log_amplitude_combination_eliminates_roughness (a b s mfa mfb y1 y2 : ℝ) (ha : 0 < a) (hb : 0 < b) (hs : 0 < s)
    (emfa : mfa = 2 * log (1 + a ^ 2) - log (1 + 4 * a ^ 2) / 2)
    (emfb : mfb = 2 * log (1 + b ^ 2) - log (1 + 4 * b ^ 2) / 2)
    (ey1 : y1 = (-s) / 2 - log (1 + a ^ 2) / 2 - log (1 + b ^ 2) / 2)
    (ey2 : y2 = (-2) * s - log (1 + 4 * a ^ 2) / 2 - log (1 + 4 * b ^ 2) / 2) :
    y2 - 4 * y1 = mfa + mfb := by
  subst ey2 ey1 emfb emfa
  ring

/-- The phases of the first two harmonics satisfy θ₂ − 2θ₁ = h(b) − h(a), which does not contain the scaled depth offset p. -/
theorem phase_combination_eliminates_depth_offset (a b p hfa hfb t1 t2 : ℝ) (ha : 0 < a) (hb : 0 < b) (hp : 0 < p)
    (ehfa : hfa = 2 * arctan a - arctan (2 * a)) (ehfb : hfb = 2 * arctan b - arctan (2 * b))
    (et1 : t1 = arctan a - arctan b - p) (et2 : t2 = arctan (2 * a) - arctan (2 * b) - 2 * p) :
    t2 - 2 * t1 = hfb - hfa := by
  subst et2 et1 ehfb ehfa
  ring

/-- For a positive scaled edge length a, the derivative of h(a) = 2 arctan(a) − arctan(2a) with respect to a is 6a²/((1 + a²)(1 + 4a²)). -/
theorem derivative_of_edge_phase_function (a : ℝ) (ha : 0 < a) :
    deriv (fun a ↦ 2 * arctan a - arctan (2 * a)) a = 6 * a ^ 2 / ((1 + a ^ 2) * (1 + 4 * a ^ 2)) := by
  have hder : HasDerivAt (fun a ↦ 2 * arctan a - arctan (2 * a)) _ a :=
    ((hasDerivAt_id' _).arctan.const_mul 2).fun_sub ((hasDerivAt_id' _).const_mul 2).arctan
  rw [hder.deriv]
  field_simp
  ring

end HarmonicsOfAnInganGanSputter
